import Mathlib

/-!
# X-ray edge of a metal: loop exponent, displaced oscillators and the p-channel threshold

An X-ray photon lifts a 1s electron of a metal into the p channel of the conduction band. The static core hole attracts the band electrons, which do not interact with each other. A channel is one set of orbital and spin quantum numbers.

g is the density of states at the Fermi level times the strength of the contact attraction; the phase shift is δ = arctan(πg). x is δ/π in one channel, xs and xp are its values in the s and p channels.

q is the number of a density oscillator, whose energy is q in units of the level spacing. b and B are positive real numbers standing in for its lowering and raising operators.

At an energy ε just above threshold, the absorption varies as ε^(−α₁).
-/

open Real

namespace XRayEdgeOfAMetal

/-- The exponent −(δ/π)², with which the return amplitude of one channel's Fermi sea varies as a power of time, has the derivative −2(δ/π)/(1 + π²g²) with respect to g. Here δ = arctan(πg). -/
theorem deriv_loop_exponent_wrt_coupling (g : ℝ) (hg : 0 < g) :
    deriv (fun g ↦ -(arctan (π * g) / π) ^ 2) g = (-2) * arctan (π * g) / π / (1 + π ^ 2 * g ^ 2) := by
  have hder : HasDerivAt (fun g ↦ -(arctan (π * g) / π) ^ 2) _ g :=
    ((((hasDerivAt_id' _).const_mul π).arctan.div_const π).fun_pow 2).fun_neg
  rw [hder.deriv]
  simp
  ring

/-- With numbers in place of the operators, the energy of a density oscillator plus its linear coupling to the hole is that of an oscillator displaced by x/√q, lowered by x². -/
theorem displaced_oscillator_complete_square (b x q B : ℝ) (hb : 0 < b) (hx : 0 < x) (hq : 0 < q) (hB : 0 < B) :
    q * B * b - x * √q * (B + b) = q * (B - x / √q) * (b - x / √q) - x ^ 2 := by
  grind

/-- The term (1 − xp)² of the p channel that receives the electron, xs² for each of the two s channels and xp² for each of the other five p channels add up to 1 − α₁, where α₁ = 2xp − 2xs² − 6xp². -/
theorem p_edge_exponent_from_channel_sum (xs xp : ℝ) (hxs : 0 < xs) (hxp : 0 < xp) :
    (1 - xp) ^ 2 + 2 * xs ^ 2 + 5 * xp ^ 2 = 1 - (2 * xp - 2 * xs ^ 2 - 6 * xp ^ 2) := by
  ring

end XRayEdgeOfAMetal
